import Mathlib

/-!
# Floating-gate erase and the threshold shift from trapped holes

A floating-gate cell is erased by electrons tunnelling through an oxide of thickness xo into the source. The floating gate has signed charge qf and potential vfs. Control gate, source, drain and body have voltages vg, vs, vd, vb and constant capacitances cpp, csr, cdr, cbk to it, with sum ctot; ratios is cpp/ctot. The oxide field, from source to floating gate, is (vs − vfs − v0)/xo, where the constant v0 collects flat-band voltage and source band bending. At read, vth is the control-gate threshold voltage and vf the floating-gate potential at threshold.

The tunnelling current density at field F is proportional to F²·exp(−bs/F). Trapped holes multiply the whole-cell current by a constant mul; their own electrostatic effect is neglected. Equal long erase pulses end at field f1 without holes and fms with them, where bs/fms = bs/f1 + ln mul.
-/

open Real

namespace FloatingGateEraseAndTheThreshold

/-- With the floating-gate potential vfs given by the capacitive-divider formula, the charges on the four coupling capacitances add up to the floating-gate charge qf. -/
theorem floating_gate_potential_satisfies_charge_balance (qf vg vs vd vb cpp csr cdr cbk ctot vfs : ℝ) (hqf : 0 < qf) (hvg : 0 < vg)
    (hvs : 0 < vs) (hvd : 0 < vd) (hvb : 0 < vb) (hcpp : 0 < cpp) (hcsr : 0 < csr)
    (hcdr : 0 < cdr) (hcbk : 0 < cbk) (ectot : ctot = cpp + csr + cdr + cbk)
    (evfs : vfs = (qf + cpp * vg + csr * vs + cdr * vd + cbk * vb) / ctot) :
    cpp * (vfs - vg) + csr * (vfs - vs) + cdr * (vfs - vd) + cbk * (vfs - vb) = qf := by
  subst evfs ectot
  field_simp
  ring

/-- The derivative of the oxide field with respect to the floating-gate charge qf, at fixed terminal voltages, is −1/(ctot·xo). -/
theorem deriv_oxide_field_wrt_floating_gate_charge (qf vg vs vd vb v0 xo cpp csr cdr cbk ctot : ℝ) (hqf : 0 < qf) (hvg : 0 < vg)
    (hvs : 0 < vs) (hvd : 0 < vd) (hvb : 0 < vb) (hv0 : 0 < v0) (hxo : 0 < xo)
    (hcpp : 0 < cpp) (hcsr : 0 < csr) (hcdr : 0 < cdr) (hcbk : 0 < cbk)
    (ectot : ctot = cpp + csr + cdr + cbk) :
    deriv (fun qf ↦ (vs - (qf + cpp * vg + csr * vs + cdr * vd + cbk * vb) / (cpp + csr + cdr + cbk) - v0) / xo) qf = (-1) / (ctot * xo) := by
  subst ectot
  have hder : HasDerivAt (fun qf ↦ (vs - (qf + cpp * vg + csr * vs + cdr * vd + cbk * vb) / (cpp + csr + cdr + cbk) - v0) / xo) _ qf :=
    ((((((((hasDerivAt_id' _).add_const (cpp * vg)).add_const (csr * vs)).add_const (cdr * vd)).add_const (cbk * vb)).div_const (cpp + csr + cdr + cbk)).const_sub vs).sub_const v0).div_const xo
  rw [hder.deriv]
  field_simp

/-- With source and body grounded and the control gate at vth = (ctot·vf − cdr·vd − qf)/cpp, the floating-gate potential equals its threshold value vf. -/
theorem floating_gate_potential_at_threshold_voltage (qf vf vd cpp csr cdr cbk ctot vth : ℝ) (hqf : 0 < qf) (hvf : 0 < vf) (hvd : 0 < vd)
    (hcpp : 0 < cpp) (hcsr : 0 < csr) (hcdr : 0 < cdr) (hcbk : 0 < cbk)
    (ectot : ctot = cpp + csr + cdr + cbk) (evth : vth = (ctot * vf - cdr * vd - qf) / cpp) :
    (qf + cpp * vth + csr * 0 + cdr * vd + cbk * 0) / (cpp + csr + cdr + cbk) = vf := by
  subst evth ectot
  field_simp
  ring

/-- In the long-pulse limit, trapped holes lower the erased threshold by xo·(f1 − fms)/ratios. The derivative of this lowering with respect to mul at fixed f1, multiplied by mul, is xo·fms²/(ratios·bs). -/
theorem sensitivity_of_threshold_lowering_to_current_multiplier (xo bs f1 mul ratios fms : ℝ) (hxo : 0 < xo) (hbs : 0 < bs) (hf1 : 0 < f1)
    (hmul : 0 < mul) (hratios : 0 < ratios) (hne : 1 + f1 / bs * log mul ≠ 0)
    (efms : fms = f1 / (1 + f1 / bs * log mul)) :
    mul * deriv (fun mul ↦ xo * (f1 - f1 / (1 + f1 / bs * log mul)) / ratios) mul = xo * fms ^ 2 / (ratios * bs) := by
  subst efms
  have hder : HasDerivAt (fun mul ↦ xo * (f1 - f1 / (1 + f1 / bs * log mul)) / ratios) _ mul :=
    ((((hasDerivAt_const _ f1).fun_div ((((hasDerivAt_id' _).log (by positivity)).const_mul (f1 / bs)).const_add 1) hne).const_sub f1).const_mul xo).div_const ratios
  rw [hder.deriv]
  field_simp
  ring

end FloatingGateEraseAndTheThreshold
